import Mathlib

/-!
# Gas transport and bottom removal rate in a resist trench

A gas develops a resist film at the bottom of a long straight trench with vertical, inert walls. The flow is molecular and steady. Molecules enter uniformly across the mouth, and they enter and leave surfaces with a cosine distribution of directions. Those leaving the bottom unreacted are spread uniformly over its width. Each reacted molecule removes the same amount of resist at the bottom as on an open surface.

Kt is the probability that an entering molecule reaches the bottom before leaving through the mouth, and sr is the reaction probability per strike on the resist. The bottom removal rate relative to an open surface under the same gas is Kt / (Kt + sr − Kt·sr). In the wall-hit theorem, x is the depth below the mouth divided by the trench width; in the theorem on the fully reactive limit, x is 1 − sr.
-/

open Real

namespace GasTransportAndBottomRemovalRate

/-- The fraction of entering molecules whose first hit is on a given wall above depth x has a derivative with respect to x. It equals the fraction of molecules leaving a wall at depth x that fly straight to the mouth. -/
theorem deriv_first_wall_hit_fraction_eq_direct_escape_fraction (x : ℝ) (hx : 0 < x) :
    deriv (fun x ↦ (1 - √(1 + x ^ 2) + x) / 2) x = (1 - x / √(1 + x ^ 2)) / 2 := by
  have hder : HasDerivAt (fun x ↦ (1 - √(1 + x ^ 2) + x) / 2) _ x :=
    ((((((hasDerivAt_id' _).fun_pow 2).const_add 1).sqrt (by positivity)).const_sub 1).fun_add (hasDerivAt_id' _)).div_const 2
  rw [hder.deriv]
  ring

/-- The reciprocal of the relative bottom removal rate is 1 + sr·(1/Kt − 1), which is linear in the reaction probability. -/
theorem inverse_relative_rate_eq_linear_in_reaction_probability (Kt sr : ℝ) (hKt : 0 < Kt) (hsr : 0 < sr) (hne : Kt / (Kt + sr - Kt * sr) ≠ 0)
    (hne1 : Kt + sr - Kt * sr ≠ 0) :
    1 / (Kt / (Kt + sr - Kt * sr)) = 1 + sr * (1 / Kt - 1) := by
  field_simp
  ring

/-- At sr = 1, the derivative of the relative bottom removal rate with respect to 1 − sr, at fixed Kt, is Kt·(1 − Kt). -/
theorem deriv_relative_rate_at_fully_reactive_limit (Kt : ℝ) (hKt : 0 < Kt) (hne : 1 - (1 - Kt) * 0 ≠ 0) :
    deriv (fun x ↦ Kt / (1 - (1 - Kt) * x)) 0 = Kt * (1 - Kt) := by
  have hder : HasDerivAt (fun x ↦ Kt / (1 - (1 - Kt) * x)) _ 0 :=
    (hasDerivAt_const _ Kt).fun_div (((hasDerivAt_id' _).const_mul (1 - Kt)).const_sub 1) (by positivity)
  rw [hder.deriv]
  ring

/-- At fixed Kt, the derivative of the relative bottom removal rate with respect to the reaction probability is −Kt·(1 − Kt) / (Kt + sr − Kt·sr)². -/
theorem deriv_relative_rate_wrt_reaction_probability (Kt sr : ℝ) (hKt : 0 < Kt) (hsr : 0 < sr) (hne : Kt + sr - Kt * sr ≠ 0)
    (hne1 : (Kt + sr - Kt * sr) ^ 2 ≠ 0) :
    deriv (fun sr ↦ Kt / (Kt + sr - Kt * sr)) sr = (-Kt) * (1 - Kt) / (Kt + sr - Kt * sr) ^ 2 := by
  have hder : HasDerivAt (fun sr ↦ Kt / (Kt + sr - Kt * sr)) _ sr :=
    (hasDerivAt_const _ Kt).fun_div (((hasDerivAt_id' _).const_add Kt).fun_sub ((hasDerivAt_id' _).const_mul Kt)) hne
  rw [hder.deriv]
  ring

/-- The reaction probability times the relative rate is proportional to the absolute bottom removal rate at fixed incoming flux. Its derivative with respect to the reaction probability, at fixed Kt, is Kt² / (Kt + sr − Kt·sr)². -/
theorem deriv_reaction_probability_mul_relative_rate (Kt sr : ℝ) (hKt : 0 < Kt) (hsr : 0 < sr) (hne : Kt + sr - Kt * sr ≠ 0)
    (hne1 : (Kt + sr - Kt * sr) ^ 2 ≠ 0) :
    deriv (fun sr ↦ sr * Kt / (Kt + sr - Kt * sr)) sr = Kt ^ 2 / (Kt + sr - Kt * sr) ^ 2 := by
  have hder : HasDerivAt (fun sr ↦ sr * Kt / (Kt + sr - Kt * sr)) _ sr :=
    ((hasDerivAt_id' _).mul_const Kt).fun_div (((hasDerivAt_id' _).const_add Kt).fun_sub ((hasDerivAt_id' _).const_mul Kt)) hne
  rw [hder.deriv]
  ring

/-- At fixed reaction probability, the derivative of the relative bottom removal rate with respect to the transmission probability Kt is sr / (Kt + sr − Kt·sr)². -/
theorem deriv_relative_rate_wrt_transmission_probability (Kt sr : ℝ) (hKt : 0 < Kt) (hsr : 0 < sr) (hne : Kt + sr - Kt * sr ≠ 0)
    (hne1 : (Kt + sr - Kt * sr) ^ 2 ≠ 0) :
    deriv (fun Kt ↦ Kt / (Kt + sr - Kt * sr)) Kt = sr / (Kt + sr - Kt * sr) ^ 2 := by
  have hder : HasDerivAt (fun Kt ↦ Kt / (Kt + sr - Kt * sr)) _ Kt :=
    (hasDerivAt_id' _).fun_div (((hasDerivAt_id' _).add_const sr).fun_sub ((hasDerivAt_id' _).mul_const sr)) hne
  rw [hder.deriv]
  ring

end GasTransportAndBottomRemovalRate
